import Mathlib

/-!
# Hermite coefficients of a product of two p Gaussians and their derivatives

Two pₓ Gaussians with fixed exponents a, b > 0 sit on nuclei at x = A and x = B, modelling N₂ (lengths in bohr). Set X = A−B, p = a+b, mu = ab/p, K = exp(−mu·X²) and P = (aA+bB)/p. The product (x−A)ⁱ(x−B)ʲexp[−a(x−A)²−b(x−B)²] is expanded in Hermite Gaussians (∂/∂P)ᵗexp[−p(x−P)²] with coefficients Eₜ(i,j), where E₀(0,0) = K. A prime means ∂/∂X.

For the s–p product, f0, f1 denote E₀(0,1), E₁(0,1), and fp0, fp1 their X derivatives. For the p–p product, e0, e1, e2 denote E₀(1,1), E₁(1,1), E₂(1,1), and ep0, ep1, ep2 their X derivatives. DA1 is the t = 1 Hermite coefficient of the p–p product differentiated with respect to A at fixed B.

These quantities enter the hypotheses as closed forms. The recurrences raising i or j and the chain-rule formula for DA1 are taken as given.
-/

open Real

namespace HermiteCoefficientsOfAProductOf

/-- The derivative of the prefactor K = exp(−mu·X²) with respect to X is −2·mu·X·K. -/
theorem deriv_gaussian_prefactor (X a b p mu K : ℝ) (ha : 0 < a) (hb : 0 < b) (ep : p = a + b) (emu : mu = a * b / p)
    (eK : K = exp ((-mu) * X ^ 2)) :
    deriv (fun X ↦ exp ((-(a * b / (a + b))) * X ^ 2)) X = (-2) * mu * X * K := by
  subst eK emu ep
  have hder : HasDerivAt (fun X ↦ exp ((-(a * b / (a + b))) * X ^ 2)) _ X :=
    (((hasDerivAt_id' _).fun_pow 2).const_mul (-(a * b / (a + b)))).exp
  rw [hder.deriv]
  ring

/-- The closed form E₀′(0,1) = a(1 − 2·mu·X²)K/p equals (a/p)(X·K′ + K), with K′ written as −2·mu·X·K. -/
theorem sp_coeff0_deriv_satisfies_recurrence (X a b p mu K fp0 : ℝ) (ha : 0 < a) (hb : 0 < b) (ep : p = a + b) (emu : mu = a * b / p)
    (eK : K = exp ((-mu) * X ^ 2)) (efp0 : fp0 = a * (1 - 2 * mu * X ^ 2) * K / p) :
    fp0 = a / p * (X * ((-2) * mu * X * K) + K) := by
  subst efp0 eK emu ep
  ring

/-- The derivative of E₀(0,1) = aXK/p with respect to X is a(1 − 2·mu·X²)K/p. -/
theorem deriv_sp_coeff0 (X a b p mu K fp0 : ℝ) (ha : 0 < a) (hb : 0 < b) (ep : p = a + b) (emu : mu = a * b / p)
    (eK : K = exp ((-mu) * X ^ 2)) (efp0 : fp0 = a * (1 - 2 * mu * X ^ 2) * K / p) :
    fp0 = deriv (fun X ↦ a * X * exp ((-(a * b / (a + b))) * X ^ 2) / (a + b)) X := by
  subst efp0 eK emu ep
  have hder : HasDerivAt (fun X ↦ a * X * exp ((-(a * b / (a + b))) * X ^ 2) / (a + b)) _ X :=
    (((hasDerivAt_id' _).const_mul a).fun_mul (((hasDerivAt_id' _).fun_pow 2).const_mul (-(a * b / (a + b)))).exp).div_const (a + b)
  rw [hder.deriv]
  ring

/-- The derivative of E₁(0,1) = K/(2p) with respect to X is −mu·X·K/p. -/
theorem deriv_sp_coeff1 (X a b p mu K fp1 : ℝ) (ha : 0 < a) (hb : 0 < b) (ep : p = a + b) (emu : mu = a * b / p)
    (eK : K = exp ((-mu) * X ^ 2)) (efp1 : fp1 = (-mu) * X * K / p) :
    fp1 = deriv (fun X ↦ exp ((-(a * b / (a + b))) * X ^ 2) / (2 * (a + b))) X := by
  subst efp1 eK emu ep
  have hder : HasDerivAt (fun X ↦ exp ((-(a * b / (a + b))) * X ^ 2) / (2 * (a + b))) _ X :=
    (((hasDerivAt_id' _).fun_pow 2).const_mul (-(a * b / (a + b)))).exp.div_const (2 * (a + b))
  rw [hder.deriv]
  field_simp
  ring

/-- The closed form E₀(1,1) = (1 − 2·mu·X²)K/(2p) equals −(b/p)X·E₀(0,1) + E₁(0,1), the expression given by the recurrence raising i. -/
theorem pp_coeff0_satisfies_recurrence (X a b p mu K e0 f0 f1 : ℝ) (ha : 0 < a) (hb : 0 < b) (ep : p = a + b)
    (emu : mu = a * b / p) (eK : K = exp ((-mu) * X ^ 2))
    (ee0 : e0 = (1 - 2 * mu * X ^ 2) * K / (2 * p)) (ef0 : f0 = a * X * K / p)
    (ef1 : f1 = K / (2 * p)) :
    e0 = (-(b / p)) * X * f0 + f1 := by
  subst ef1 ef0 ee0 eK emu ep
  field_simp
  ring

/-- The closed form E₁(1,1) = (a − b)XK/(2p²) equals E₀(0,1)/(2p) − (b/p)X·E₁(0,1), the expression given by the recurrence raising i. -/
theorem pp_coeff1_satisfies_recurrence (X a b p mu K e1 f0 f1 : ℝ) (ha : 0 < a) (hb : 0 < b) (ep : p = a + b)
    (emu : mu = a * b / p) (eK : K = exp ((-mu) * X ^ 2))
    (ee1 : e1 = (a - b) * X * K / (2 * p ^ 2)) (ef0 : f0 = a * X * K / p)
    (ef1 : f1 = K / (2 * p)) :
    e1 = f0 / (2 * p) - b / p * X * f1 := by
  subst ef1 ef0 ee1 eK emu ep
  field_simp

/-- The closed form E₂(1,1) = K/(4p²) equals E₁(0,1)/(2p), the expression given by the recurrence raising i. -/
theorem pp_coeff2_satisfies_recurrence (X a b p mu K e2 f1 : ℝ) (ha : 0 < a) (hb : 0 < b) (ep : p = a + b)
    (emu : mu = a * b / p) (eK : K = exp ((-mu) * X ^ 2)) (ee2 : e2 = K / (4 * p ^ 2))
    (ef1 : f1 = K / (2 * p)) :
    e2 = f1 / (2 * p) := by
  subst ef1 ee2 eK emu ep
  field_simp
  ring

/-- The closed form E₀′(1,1) = mu·X(2·mu·X² − 3)K/p equals −(b/p)[X·E₀′(0,1) + E₀(0,1)] + E₁′(0,1), the expression given by the differentiated recurrence. -/
theorem pp_coeff0_deriv_satisfies_recurrence (X a b p mu K ep0 f0 fp0 fp1 : ℝ) (ha : 0 < a) (hb : 0 < b) (ep : p = a + b)
    (emu : mu = a * b / p) (eK : K = exp ((-mu) * X ^ 2))
    (eep0 : ep0 = mu * X * (2 * mu * X ^ 2 - 3) * K / p) (ef0 : f0 = a * X * K / p)
    (efp0 : fp0 = a * (1 - 2 * mu * X ^ 2) * K / p) (efp1 : fp1 = (-mu) * X * K / p) :
    ep0 = (-(b / p)) * (X * fp0 + f0) + fp1 := by
  subst efp1 efp0 ef0 eep0 eK emu ep
  ring

/-- The closed form E₁′(1,1) = (a − b)(1 − 2·mu·X²)K/(2p²) equals E₀′(0,1)/(2p) − (b/p)[X·E₁′(0,1) + E₁(0,1)], the expression given by the differentiated recurrence. -/
theorem pp_coeff1_deriv_satisfies_recurrence (X a b p mu K ep1 f1 fp0 fp1 : ℝ) (ha : 0 < a) (hb : 0 < b) (ep : p = a + b)
    (emu : mu = a * b / p) (eK : K = exp ((-mu) * X ^ 2))
    (eep1 : ep1 = (a - b) * (1 - 2 * mu * X ^ 2) * K / (2 * p ^ 2)) (ef1 : f1 = K / (2 * p))
    (efp0 : fp0 = a * (1 - 2 * mu * X ^ 2) * K / p) (efp1 : fp1 = (-mu) * X * K / p) :
    ep1 = fp0 / (2 * p) - b / p * (X * fp1 + f1) := by
  subst efp1 efp0 ef1 eep1 eK emu ep
  field_simp
  ring

/-- The closed form E₂′(1,1) = −mu·X·K/(2p²) equals E₁′(0,1)/(2p), the expression given by the differentiated recurrence. -/
theorem pp_coeff2_deriv_satisfies_recurrence (X a b p mu K ep2 fp1 : ℝ) (ha : 0 < a) (hb : 0 < b) (ep : p = a + b)
    (emu : mu = a * b / p) (eK : K = exp ((-mu) * X ^ 2))
    (eep2 : ep2 = (-mu) * X * K / (2 * p ^ 2)) (efp1 : fp1 = (-mu) * X * K / p) :
    ep2 = fp1 / (2 * p) := by
  subst efp1 eep2 eK emu ep
  field_simp

/-- The derivative of E₂(1,1) = K/(4p²) with respect to X is −mu·X·K/(2p²). -/
theorem deriv_pp_coeff2 (X a b p mu K ep2 : ℝ) (ha : 0 < a) (hb : 0 < b) (ep : p = a + b) (emu : mu = a * b / p)
    (eK : K = exp ((-mu) * X ^ 2)) (eep2 : ep2 = (-mu) * X * K / (2 * p ^ 2)) :
    deriv (fun X ↦ exp ((-(a * b / (a + b))) * X ^ 2) / (4 * (a + b) ^ 2)) X = ep2 := by
  subst eep2 eK emu ep
  have hder : HasDerivAt (fun X ↦ exp ((-(a * b / (a + b))) * X ^ 2) / (4 * (a + b) ^ 2)) _ X :=
    (((hasDerivAt_id' _).fun_pow 2).const_mul (-(a * b / (a + b)))).exp.div_const (4 * (a + b) ^ 2)
  rw [hder.deriv]
  field_simp
  ring

/-- The closed form DA1 = (2a − b)(1 − 2·mu·X²)K/(2p²) equals the chain-rule combination (a/p)E₀(1,1) + E₁′(1,1). -/
theorem nuclear_deriv_coeff1_eq_chain_rule_form (X a b p mu K DA1 e0 ep1 : ℝ) (ha : 0 < a) (hb : 0 < b) (ep : p = a + b)
    (emu : mu = a * b / p) (eK : K = exp ((-mu) * X ^ 2))
    (eDA1 : DA1 = (2 * a - b) * (1 - 2 * mu * X ^ 2) * K / (2 * p ^ 2))
    (ee0 : e0 = (1 - 2 * mu * X ^ 2) * K / (2 * p))
    (eep1 : ep1 = (a - b) * (1 - 2 * mu * X ^ 2) * K / (2 * p ^ 2)) :
    DA1 = a / p * e0 + ep1 := by
  subst eep1 ee0 eDA1 eK emu ep
  field_simp
  ring

end HermiteCoefficientsOfAProductOf
